import Mathlib

/-!
# Thermal stress in an elliptical aluminium line embedded in a dielectric

An infinite elliptical aluminium line of width-to-height ratio r is bonded in an infinite dielectric and cooled by ΔT. Both are linearly elastic and isotropic, sharing Young's modulus Em and Poisson ratio nu; lam is the first Lamé constant and mu2 = 2G is twice the shear modulus. The line's free strain is −q, where q = Δα·ΔT and Δα is the line's expansion coefficient minus the dielectric's. Its strain along a principal axis is taken as −kap·q·n1, with kap = (1+nu)/(1−nu) and n1 that axis's shape factor: 1/(1+r) for the width, r/(1+r) for the height, 0 for the length. With S = Em·q/(1−nu), the corresponding stresses (tension positive) are S·r/(1+r), S/(1+r) and S, with mean 2S/3. In the last theorem, kk is the bulk modulus, gg the shear modulus and ns the Poisson ratio.
-/

open Real

namespace ThermalStressInAnEllipticalAluminium

/-- The ratio (3·lam + 2G)/(lam + 2G) of elastic constants equals the strain factor kap = (1+nu)/(1−nu). -/
theorem kappa_from_lame_constants (nu Em kap lam mu2 : ℝ) (hnu : 0 < nu) (hEm : 0 < Em) (hne : 1 - nu ≠ 0)
    (hne1 : (1 + nu) * (1 - 2 * nu) ≠ 0) (hne2 : lam + mu2 ≠ 0)
    (ekap : kap = (1 + nu) / (1 - nu)) (elam : lam = Em * nu / ((1 + nu) * (1 - 2 * nu)))
    (emu2 : mu2 = Em / (1 + nu)) :
    (3 * lam + mu2) / (lam + mu2) = kap := by
  subst emu2 elam ekap
  grind

/-- Along an axis with positive shape factor n1, the Hooke's law expression for the stress in the line reduces to Em·q·(1−n1)/(1−nu), that is, S·(1−n1). -/
theorem principal_stress_from_shape_factor (nu Em q n1 kap lam mu2 : ℝ) (hnu : 0 < nu) (hEm : 0 < Em) (hq : 0 < q) (hn1 : 0 < n1)
    (hne : 1 - nu ≠ 0) (hne1 : (1 + nu) * (1 - 2 * nu) ≠ 0)
    (ekap : kap = (1 + nu) / (1 - nu)) (elam : lam = Em * nu / ((1 + nu) * (1 - 2 * nu)))
    (emu2 : mu2 = Em / (1 + nu)) :
    lam * (kap - 3) * (-q) + mu2 * (kap * n1 - 1) * (-q) = Em * q * (1 - n1) / (1 - nu) := by
  subst emu2 elam ekap
  grind

/-- The two expressions 4G·kap·q/3 and 2·Em·q/(3(1−nu)) for the mean stress in the line are equal. -/
theorem mean_stress_shear_form_eq_young_form (nu Em q kap mu2 : ℝ) (hnu : 0 < nu) (hEm : 0 < Em) (hq : 0 < q) (hne : 1 - nu ≠ 0)
    (hne1 : 3 * (1 - nu) ≠ 0) (ekap : kap = (1 + nu) / (1 - nu)) (emu2 : mu2 = Em / (1 + nu)) :
    2 * mu2 * kap * q / 3 = 2 * Em * q / (3 * (1 - nu)) := by
  subst emu2 ekap
  field_simp

/-- For principal stresses r/(1+r), 1/(1+r) and 1 in units of S, the squared von Mises stress is 1 − 3r/(1+r)² in units of S². -/
theorem von_mises_squared_from_aspect_ratio (r : ℝ) (hr : 0 < r) :
    ((r / (1 + r) - 1 / (1 + r)) ^ 2 + (r / (1 + r) - 1) ^ 2 + (1 / (1 + r) - 1) ^ 2) / 2 = 1 - 3 * r / (1 + r) ^ 2 := by
  field_simp
  ring

/-- With the Poisson ratio ns written in terms of the bulk modulus kk and the shear modulus gg, the strain factor (1+ns)/(1−ns) equals 9·kk/(3·kk + 4·gg). -/
theorem kappa_from_bulk_and_shear_moduli (kk gg ns : ℝ) (hkk : 0 < kk) (hgg : 0 < gg) (hne : 1 - ns ≠ 0)
    (ens : ns = (3 * kk - 2 * gg) / (2 * (3 * kk + gg))) :
    (1 + ns) / (1 - ns) = 9 * kk / (3 * kk + 4 * gg) := by
  subst ens
  grind

end ThermalStressInAnEllipticalAluminium
